import Mathlib

/-!
# x–K relations for the stretching modes of XY₃ and XY₄

Equivalent Morse bonds of anharmonicity x are coupled harmonically. In normal modes with occupations mₖ, the first-order anharmonic term is xB/3 for XY₃ and x(B+P)/4 for XY₄. Here B = Σₖmₖ(mₖ−1) + 4Σ(k<l)mₖmₗ and P = Σ(α≠β)bα†²bβ², with bα the ladder operators of the degenerate stretch's Cartesian components. va and vb are the quanta v₁ and v₃ of the symmetric and degenerate stretches.

XY₃: ell is the vibrational angular momentum ℓ; mpl, mmi are the circular components' occupations (v₃±ℓ)/2; c11, c13, c33, cg are the anharmonic constants in units of x: x₁₁/x, x₁₃/x, x₃₃/x, g₃₃/x.

XY₄: Lsq is the squared vibrational angular momentum L² = v₃(v₃+1) − Σ(α,β)bα†²bβ²; Qs is Q = Σmα²; Th is the tensor operator Θ = 10Q−6v₃²−8v₃+2L²; t33, tG, tT are x₃₃/x, G₃₃/x, T₃₃/x.

The theorems treat operators as real numbers, with va, vb, ell, Lsq, Qs positive.
-/

open Real

namespace XKRelationsForTheStretching

/-- For XY₃, with occupations v₁ and (v₃ ± ℓ)/2, the anharmonic term in units of x, B/3, equals v₁(v₁−1)/3 + 4v₁v₃/3 + v₃(v₃−1)/2 − (ℓ² − v₃)/6. This is the spectroscopic form with x₁₁ = x/3, x₁₃ = 4x/3, x₃₃ = x/2 and g₃₃ = −x/6. -/
theorem xy3_anharmonic_term_in_spectroscopic_form (va vb ell c11 c13 c33 cg mmi mpl : ℝ) (hva : 0 < va) (hvb : 0 < vb) (hell : 0 < ell)
    (ec11 : c11 = 1 / 3) (ec13 : c13 = 4 / 3) (ec33 : c33 = 1 / 2) (ecg : cg = (-1) / 6)
    (emmi : mmi = (vb - ell) / 2) (empl : mpl = (vb + ell) / 2) :
    (va * (va - 1) + mpl * (mpl - 1) + mmi * (mmi - 1) + 4 * (va * mpl + va * mmi + mpl * mmi)) / 3 = c11 * va * (va - 1) + c13 * va * vb + c33 * vb * (vb - 1) + cg * (ell ^ 2 - vb) := by
  subst empl emmi ecg ec33 ec13 ec11
  ring

/-- For XY₄, the pure ν₃ contributions Q − v₃ and 2(v₃² − Q) from B, together with P written as v₃(v₃+1) − L² − (Q − v₃), sum to 3v₃² + v₃ − L² − 2Q. -/
theorem xy4_degenerate_stretch_terms_collected (vb Lsq Qs : ℝ) (hvb : 0 < vb) (hLsq : 0 < Lsq) (hQs : 0 < Qs) :
    Qs - vb + 2 * (vb ^ 2 - Qs) + (vb * (vb + 1) - Lsq - (Qs - vb)) = 3 * vb ^ 2 + vb - Lsq - 2 * Qs := by
  ring

/-- For XY₄, the pure ν₃ anharmonic term in units of x, (3v₃² + v₃ − L² − 2Q)/4, equals 9v₃(v₃−1)/20 − 3(L² − 2v₃)/20 − Θ/20. This is the spectroscopic form with x₃₃ = 9x/20, G₃₃ = −3x/20 and T₃₃ = −x/20. -/
theorem xy4_degenerate_stretch_term_in_spectroscopic_form (vb Lsq Qs Th t33 tG tT : ℝ) (hvb : 0 < vb) (hLsq : 0 < Lsq) (hQs : 0 < Qs)
    (eTh : Th = 10 * Qs - 6 * vb ^ 2 - 8 * vb + 2 * Lsq) (et33 : t33 = 9 / 20)
    (etG : tG = (-3) / 20) (etT : tT = (-1) / 20) :
    (3 * vb ^ 2 + vb - Lsq - 2 * Qs) / 4 = t33 * vb * (vb - 1) + tG * (Lsq - 2 * vb) + tT * Th := by
  subst etT etG et33 eTh
  ring

end XKRelationsForTheStretching
